import Mathlib

/-!
# Energy of a cylindrical domain in a ferroelectric film at fixed voltage

A uniaxial ferroelectric film of thickness d lies between two electrodes at fixed voltage. Its spontaneous polarisation along the film normal is −P, except in a circular cylinder of radius r that runs from one electrode to the other, where it is +P. The uniform field Ef points in the direction of +P. The remaining dielectric response is linear, with the same permittivity eb in both regions, and the two states have equal energy density at zero field. Dp and Dm are the electric displacements inside and outside the cylinder. The domain wall is sharp and has the constant energy sw per area. G is the energy of the film with the cylinder minus that without it, where the exchange of charge with the voltage source is included. The critical radius is rcs = sw/(2·P·Ef).
-/

open Real

namespace EnergyOfACylindricalDomainIn

/-- At fixed voltage, the energy density inside the cylinder minus that outside it is −2·P·Ef. -/
theorem energy_density_difference_between_domain_states (P Ef eb Dm Dp : ℝ) (hP : 0 < P) (hEf : 0 < Ef) (heb : 0 < eb) (eDm : Dm = eb * Ef - P)
    (eDp : Dp = eb * Ef + P) :
    (Dp - P) ^ 2 / (2 * eb) - Ef * Dp - ((Dm + P) ^ 2 / (2 * eb) - Ef * Dm) = (-2) * P * Ef := by
  subst eDp eDm
  ring

/-- The energy G of the cylinder, which is its wall energy minus the energy gained in its volume, equals 2π·P·Ef·d·(rcs² − (r − rcs)²). -/
theorem cylinder_energy_as_inverted_parabola (r sw P Ef d G rcs : ℝ) (hr : 0 < r) (hsw : 0 < sw) (hP : 0 < P) (hEf : 0 < Ef)
    (hd : 0 < d) (eG : G = 2 * π * r * d * sw - 2 * P * Ef * π * r ^ 2 * d)
    (ercs : rcs = sw / (2 * P * Ef)) :
    G = 2 * π * P * Ef * d * (rcs ^ 2 - (r - rcs) ^ 2) := by
  subst ercs eG
  field_simp
  ring

/-- For a cylinder of radius 2·rcs, the wall energy and the energy gained in the volume cancel exactly. -/
theorem cylinder_energy_zero_at_twice_critical_radius (sw P Ef d rcs : ℝ) (hsw : 0 < sw) (hP : 0 < P) (hEf : 0 < Ef) (hd : 0 < d)
    (ercs : rcs = sw / (2 * P * Ef)) :
    2 * π * (2 * rcs) * d * sw - 2 * P * Ef * π * (2 * rcs) ^ 2 * d = 0 := by
  subst ercs
  field_simp
  ring

end EnergyOfACylindricalDomainIn
